import Mathlib

/-!
# Conducted flux and temperature profile in a wafer heated from one side

A wafer of thickness d and constant thermal conductivity k absorbs the lamp flux q (power per area) at its front face. Heat flows only along the depth z, counted from the front face, and every depth heats at the same rate. In the first two theorems each face loses the same net radiated flux g. The conducted flux, positive from front to back, is then (q − g) − (q − 2g)z/d, and prof is the temperature at depth z minus the temperature of the front face. The third theorem concerns faces that radiate according to their own absolute temperatures: a is the mean of the two face temperatures, and b is the front temperature minus the back temperature.
-/

open Real

namespace ConductedFluxAndTemperatureProfileIn

/-- At the back face, the conducted flux given by the linear profile equals the net flux radiated by that face. -/
theorem conducted_flux_at_back_face_eq_radiated_flux (q g d : ℝ) (hq : 0 < q) (hg : 0 < g) (hd : 0 < d) :
    q - g - (q - 2 * g) * d / d = g := by
  field_simp
  ring

/-- For the quadratic temperature profile, the temperature at depth z minus the temperature at the mirror depth d − z is q(d/2 − z)/k. -/
theorem temperature_difference_between_mirror_depths (q g k d z prof : ℝ) (hq : 0 < q) (hg : 0 < g) (hk : 0 < k) (hd : 0 < d) (hz : 0 < z)
    (eprof : prof = (-((q - g) * z - (q - 2 * g) * z ^ 2 / (2 * d))) / k) :
    prof - (-((q - g) * (d - z) - (q - 2 * g) * (d - z) ^ 2 / (2 * d))) / k = q * (d / 2 - z) / k := by
  subst eprof
  field_simp
  ring

/-- The fourth power of the front temperature minus that of the back temperature equals 4a³b + ab³, with a the mean of the two temperatures and b their difference. -/
theorem fourth_power_difference_of_face_temperatures (a b : ℝ) (ha : 0 < a) (hb : 0 < b) :
    (a + b / 2) ^ 4 - (a - b / 2) ^ 4 = 4 * a ^ 3 * b + a * b ^ 3 := by
  ring

end ConductedFluxAndTemperatureProfileIn
